import Mathlib

/-!
# Phonon decay between bunched acoustic branches

A phonon of an upper acoustic branch decays into a phonon of a lower branch and a soft acoustic phonon. At the wavevector of the decaying phonon, the upper branch lies above the lower one by the angular frequency dd. The soft branch is isotropic and linear with sound velocity vs. The lower branch has group speed us < vs there and is taken as linear, except in the last theorem. ct is the cosine of the angle between the soft wavevector and this group velocity, so energy conservation gives the soft wavenumber dd/(vs − us·ct). The relative velocity mismatch is e = (vs − us)/vs. In the last theorem the lower branch is quadratic along its group velocity, which is parallel to the wavevector of the decaying phonon, and −aa is its second derivative with respect to wavenumber.
-/

open Real

namespace PhononDecayBetweenBunchedAcousticBranches

/-- The soft wavevectors of wavenumber dd/(vs − us·ct) lie on a spheroid with semi-axes dd·vs/(vs² − us²) along the group velocity and dd/√(vs² − us²) across it. Its centre is shifted from zero wavevector by dd·us/(vs² − us²) along the group velocity. -/
theorem soft_wavevectors_lie_on_spheroid (dd us vs ct : ℝ) (hdd : 0 < dd) (hus : 0 < us) (hvs : 0 < vs)
    (hne : dd * vs / (vs ^ 2 - us ^ 2) ≠ 0) (hne1 : vs - us * ct ≠ 0)
    (hne2 : vs ^ 2 - us ^ 2 ≠ 0) :
    ((dd / (vs - us * ct) * ct - dd * us / (vs ^ 2 - us ^ 2)) / (dd * vs / (vs ^ 2 - us ^ 2))) ^ 2 + (dd / (vs - us * ct)) ^ 2 * (1 - ct ^ 2) * (vs ^ 2 - us ^ 2) / dd ^ 2 = 1 := by
  field_simp
  ring

/-- The derivative, with respect to the branch splitting dd, of the number of soft-phonon states per volume enclosed by the spheroid is dd²·vs/(2π²(vs² − us²)²). This is the two-phonon density of states per volume and angular frequency. -/
theorem deriv_enclosed_states_eq_density_of_states (dd us vs : ℝ) (hdd : 0 < dd) (hus : 0 < us) (hvs : 0 < vs)
    (hne : (vs ^ 2 - us ^ 2) ^ 2 ≠ 0) (hne1 : 2 * π ^ 2 * (vs ^ 2 - us ^ 2) ^ 2 ≠ 0) :
    deriv (fun dd ↦ 4 * π / 3 * dd ^ 3 * vs / (vs ^ 2 - us ^ 2) ^ 2 / (2 * π) ^ 3) dd = dd ^ 2 * vs / (2 * π ^ 2 * (vs ^ 2 - us ^ 2) ^ 2) := by
  have hder : HasDerivAt (fun dd ↦ 4 * π / 3 * dd ^ 3 * vs / (vs ^ 2 - us ^ 2) ^ 2 / (2 * π) ^ 3) _ dd :=
    (((((hasDerivAt_id' _).fun_pow 3).const_mul (4 * π / 3)).mul_const vs).div_const ((vs ^ 2 - us ^ 2) ^ 2)).div_const ((2 * π) ^ 3)
  rw [hder.deriv]
  field_simp
  ring

/-- The ratio of the two-phonon density of states to its leading form for nearly matched velocities, dd²/(8π²·vs·(vs − us)²), equals 4/(2 − e)². -/
theorem density_of_states_ratio_to_near_matched_form (e : ℝ) (he : 0 < e) (hne : (1 - (1 - e) ^ 2) ^ 2 ≠ 0) (hne1 : (2 - e) ^ 2 ≠ 0) :
    4 * e ^ 2 / (1 - (1 - e) ^ 2) ^ 2 = 4 / (2 - e) ^ 2 := by
  grind

/-- For a soft phonon emitted along the group velocity with wavenumber (vs − us)/aa, energy conservation with the quadratic lower branch corresponds to a branch splitting of (vs − us)²/(2·aa). -/
theorem forward_emission_splitting_at_velocity_matching (us vs aa : ℝ) (hus : 0 < us) (hvs : 0 < vs) (haa : 0 < aa) :
    (vs - us) * ((vs - us) / aa) - aa * ((vs - us) / aa) ^ 2 / 2 = (vs - us) ^ 2 / (2 * aa) := by
  field_simp
  ring

end PhononDecayBetweenBunchedAcousticBranches
